import Mathlib

/-!
# Surface composition and removal fluxes in etching of a binary compound

A solid of constituents A and B, with atomic fraction x of A, is etched through a mixed surface layer holding a constant number Ns of A and B atoms per area. Recession of the bulk feeds the layer; there is no redeposition and no diffusion between layer and bulk. Each constituent's removal flux (atoms per area and time) is its layer fraction times a coefficient, ka or kb. D is x·kb + (1 − x)·ka. The fraction of A in the layer is th at time t and ths in the steady state; J is the steady total removal flux.

For etching with ions, g is the ion flux and the coefficients are ya·g + sa for A and yb·g + sb for B. Here ya and yb are atoms removed per ion from a layer of pure A or B, sa and sb are thermal coefficients, and qq is a desired ratio kb/ka.
-/

open Real

namespace SurfaceCompositionAndRemovalFluxesIn

/-- In the steady state, the ratio of A to B in the surface layer is the bulk ratio x/(1 − x) times kb/ka. -/
theorem steady_surface_ratio (x ka kb D ths : ℝ) (hx : 0 < x) (hka : 0 < ka) (hkb : 0 < kb) (hne : D ≠ 0)
    (hne1 : 1 - ths ≠ 0) (hne2 : 1 - x ≠ 0) (eD : D = x * kb + (1 - x) * ka)
    (eths : ths = x * kb / D) :
    ths / (1 - ths) = x / (1 - x) * kb / ka := by
  subst eths eD
  field_simp
  ring

/-- At the steady surface composition, the removal fluxes of A and B are in the ratio of the bulk composition, x/(1 − x). -/
theorem steady_removal_is_stoichiometric (x ka kb D ths : ℝ) (hx : 0 < x) (hka : 0 < ka) (hkb : 0 < kb) (hne : D ≠ 0)
    (hne1 : kb * (1 - ths) ≠ 0) (hne2 : 1 - x ≠ 0) (eD : D = x * kb + (1 - x) * ka)
    (eths : ths = x * kb / D) :
    ka * ths / (kb * (1 - ths)) = x / (1 - x) := by
  subst eths eD
  grind

/-- The steady surface fraction of A differs from its bulk fraction by x(1 − x)(kb − ka)/D. -/
theorem steady_surface_enrichment (x ka kb D ths : ℝ) (hx : 0 < x) (hka : 0 < ka) (hkb : 0 < kb) (hne : D ≠ 0)
    (eD : D = x * kb + (1 - x) * ka) (eths : ths = x * kb / D) :
    ths - x = x * (1 - x) * (kb - ka) / D := by
  subst eths eD
  field_simp
  ring

/-- The steady total removal flux is the harmonic mean of ka and kb, weighted with the bulk fractions x and 1 − x. -/
theorem steady_flux_is_weighted_harmonic_mean (x ka kb D ths J : ℝ) (hx : 0 < x) (hka : 0 < ka) (hkb : 0 < kb) (hne : D ≠ 0)
    (hne1 : J ≠ 0) (eD : D = x * kb + (1 - x) * ka) (eths : ths = x * kb / D)
    (eJ : J = ka * ths + kb * (1 - ths)) :
    1 / J = x / ka + (1 - x) / kb := by
  subst eJ eths eD
  grind

/-- The relative change of the steady total flux per small relative change of ka, at fixed kb and x, equals the steady surface fraction of A. -/
theorem flux_sensitivity_to_ka_eq_surface_fraction (x ka kb D ths J : ℝ) (hx : 0 < x) (hka : 0 < ka) (hkb : 0 < kb) (hne : D ≠ 0)
    (hne1 : J ≠ 0) (hne2 : x * kb + (1 - x) * ka ≠ 0) (eD : D = x * kb + (1 - x) * ka)
    (eths : ths = x * kb / D) (eJ : J = ka * ths + kb * (1 - ths)) :
    deriv (fun ka ↦ ka * (x * kb / (x * kb + (1 - x) * ka)) + kb * (1 - x * kb / (x * kb + (1 - x) * ka))) ka * ka / J = ths := by
  subst eJ eths eD
  have hder : HasDerivAt (fun ka ↦ ka * (x * kb / (x * kb + (1 - x) * ka)) + kb * (1 - x * kb / (x * kb + (1 - x) * ka))) _ ka :=
    ((hasDerivAt_id' _).fun_mul ((hasDerivAt_const _ (x * kb)).fun_div (((hasDerivAt_id' _).const_mul (1 - x)).const_add (x * kb)) hne2)).fun_add ((((hasDerivAt_const _ (x * kb)).fun_div (((hasDerivAt_id' _).const_mul (1 - x)).const_add (x * kb)) hne2).const_sub 1).const_mul kb)
  rw [hder.deriv]
  grind

/-- The relative change of the steady total flux per small relative change of kb, at fixed ka and x, equals the steady surface fraction of B. -/
theorem flux_sensitivity_to_kb_eq_surface_fraction (x ka kb D ths J : ℝ) (hx : 0 < x) (hka : 0 < ka) (hkb : 0 < kb) (hne : D ≠ 0)
    (hne1 : J ≠ 0) (hne2 : x * kb + (1 - x) * ka ≠ 0) (eD : D = x * kb + (1 - x) * ka)
    (eths : ths = x * kb / D) (eJ : J = ka * ths + kb * (1 - ths)) :
    deriv (fun kb ↦ ka * (x * kb / (x * kb + (1 - x) * ka)) + kb * (1 - x * kb / (x * kb + (1 - x) * ka))) kb * kb / J = 1 - ths := by
  subst eJ eths eD
  have hder : HasDerivAt (fun kb ↦ ka * (x * kb / (x * kb + (1 - x) * ka)) + kb * (1 - x * kb / (x * kb + (1 - x) * ka))) _ kb :=
    ((((hasDerivAt_id' _).const_mul x).fun_div (((hasDerivAt_id' _).const_mul x).add_const ((1 - x) * ka)) hne2).const_mul ka).fun_add ((hasDerivAt_id' _).fun_mul ((((hasDerivAt_id' _).const_mul x).fun_div (((hasDerivAt_id' _).const_mul x).add_const ((1 - x) * ka)) hne2).const_sub 1))
  rw [hder.deriv]
  grind

/-- A surface fraction of A that approaches its steady value exponentially with time constant Ns/D satisfies the layer balance: the rate of change of A in the layer is the supply from the bulk minus the removal. -/
theorem exponential_relaxation_satisfies_layer_balance (x ka kb Ns t D ths th : ℝ) (hx : 0 < x) (hka : 0 < ka) (hkb : 0 < kb) (hNs : 0 < Ns)
    (ht : 0 < t) (hne : D ≠ 0) (hne1 : x * kb + (1 - x) * ka ≠ 0)
    (eD : D = x * kb + (1 - x) * ka) (eths : ths = x * kb / D)
    (eth : th = ths - (ths - x) * exp ((-D) * t / Ns)) :
    Ns * deriv (fun t ↦ x * kb / (x * kb + (1 - x) * ka) - (x * kb / (x * kb + (1 - x) * ka) - x) * exp ((-(x * kb + (1 - x) * ka)) * t / Ns)) t = x * (ka * th + kb * (1 - th)) - ka * th := by
  subst eth eths eD
  have hder : HasDerivAt (fun t ↦ x * kb / (x * kb + (1 - x) * ka) - (x * kb / (x * kb + (1 - x) * ka) - x) * exp ((-(x * kb + (1 - x) * ka)) * t / Ns)) _ t :=
    ((((hasDerivAt_id' _).const_mul (-(x * kb + (1 - x) * ka))).div_const Ns).exp.const_mul (x * kb / (x * kb + (1 - x) * ka) - x)).const_sub (x * kb / (x * kb + (1 - x) * ka))
  rw [hder.deriv]
  field_simp
  ring

/-- At time zero, the exponential expression for the surface fraction of A equals the bulk fraction x. -/
theorem relaxation_starts_at_bulk_composition (x ka kb Ns : ℝ) (hx : 0 < x) (hka : 0 < ka) (hkb : 0 < kb) (hNs : 0 < Ns)
    (hne : x * kb + (1 - x) * ka ≠ 0) :
    x * kb / (x * kb + (1 - x) * ka) - (x * kb / (x * kb + (1 - x) * ka) - x) * exp ((-(x * kb + (1 - x) * ka)) * 0 / Ns) = x := by
  norm_num

/-- The total removal flux from a layer of bulk composition minus the steady total flux is x(1 − x)(kb − ka)²/D. -/
theorem initial_flux_excess_over_steady_flux (x ka kb D ths J : ℝ) (hx : 0 < x) (hka : 0 < ka) (hkb : 0 < kb) (hne : D ≠ 0)
    (eD : D = x * kb + (1 - x) * ka) (eths : ths = x * kb / D)
    (eJ : J = ka * ths + kb * (1 - ths)) :
    x * ka + (1 - x) * kb - J = x * (1 - x) * (kb - ka) ^ 2 / D := by
  subst eJ eths eD
  grind

/-- The derivative of the ratio of B's removal coefficient to A's with respect to the ion flux is (yb·sa − ya·sb)/(ya·g + sa)². -/
theorem deriv_coefficient_ratio_wrt_ion_flux (g ya yb sa sb : ℝ) (hg : 0 < g) (hya : 0 < ya) (hyb : 0 < yb) (hsa : 0 < sa)
    (hsb : 0 < sb) :
    deriv (fun g ↦ (yb * g + sb) / (ya * g + sa)) g = (yb * sa - ya * sb) / (ya * g + sa) ^ 2 := by
  have hder : HasDerivAt (fun g ↦ (yb * g + sb) / (ya * g + sa)) _ g :=
    (((hasDerivAt_id' _).const_mul yb).add_const sb).fun_div (((hasDerivAt_id' _).const_mul ya).add_const sa) (by positivity)
  rw [hder.deriv]
  ring

/-- Inserting (sb − qq·sa)/(qq·ya − yb) for the ion flux makes the ratio of B's removal coefficient to A's equal to qq. -/
theorem ion_flux_for_desired_coefficient_ratio (ya yb sa sb qq : ℝ) (hya : 0 < ya) (hyb : 0 < yb) (hsa : 0 < sa) (hsb : 0 < sb)
    (hqq : 0 < qq) (hne : ya * ((sb - qq * sa) / (qq * ya - yb)) + sa ≠ 0)
    (hne1 : qq * ya - yb ≠ 0) :
    (yb * ((sb - qq * sa) / (qq * ya - yb)) + sb) / (ya * ((sb - qq * sa) / (qq * ya - yb)) + sa) = qq := by
  grind

end SurfaceCompositionAndRemovalFluxesIn
